import Mathlib

/-!
# Layer thicknesses in the conversion of a metal film to a germanide

A metal film of thickness t on germanium converts completely to a single germanide MₐGe_b, with a metal atoms and b germanium atoms per formula unit. The layers are flat, uniform, free of voids and of fixed area. No atoms are lost, neither element dissolves in the other, and germanium is in sufficient supply. The volumes vM per metal atom, vG per germanium atom and vf per germanide formula unit are constant.

Conservation of the two elements then gives the germanide thickness t·vf/(a·vM) and the consumed germanium thickness t·(b/a)·vG/vM. The theorems take these expressions as given and prove algebraic identities for them. The factor s rescales the chosen formula unit, multiplying a, b and vf alike. All quantities are positive real numbers.
-/

open Real

namespace LayerThicknessesInTheConversionOf

/-- The germanide thickness t·vf/(a·vM) is unchanged when a and vf are both multiplied by the same factor s. -/
theorem germanide_thickness_independent_of_formula_unit (a s vM vf t : ℝ) (ha : 0 < a) (hs : 0 < s) (hvM : 0 < vM) (hvf : 0 < vf) (ht : 0 < t) :
    t * (s * vf) / (s * a * vM) = t * vf / (a * vM) := by
  field_simp

/-- The consumed germanium thickness t·(b/a)·vG/vM is unchanged when a and b are both multiplied by the same factor s. -/
theorem consumed_germanium_thickness_independent_of_formula_unit (a b s vM vG t : ℝ) (ha : 0 < a) (hb : 0 < b) (hs : 0 < s) (hvM : 0 < vM) (hvG : 0 < vG)
    (ht : 0 < t) :
    t * (s * b / (s * a)) * vG / vM = t * (b / a) * vG / vM := by
  field_simp

/-- The germanide thickness divided by the combined thickness of the metal film and the consumed germanium equals vf/(a·vM + b·vG), the volume of one formula unit divided by the volume of the reactants that form it. -/
theorem germanide_to_reactants_thickness_ratio_eq_volume_ratio (a b vM vG vf t : ℝ) (ha : 0 < a) (hb : 0 < b) (hvM : 0 < vM) (hvG : 0 < vG)
    (hvf : 0 < vf) (ht : 0 < t) :
    t * vf / (a * vM) / (t + t * (b / a) * vG / vM) = vf / (a * vM + b * vG) := by
  field_simp

end LayerThicknessesInTheConversionOf
